import Mathlib

/-!
# Silicon transport by the equilibrium SiX₄ + Si ⇌ 2 SiX₂

Silicon is carried from a hot source to a cold zone by SiX₄(g) + Si(s) ⇌ 2 SiX₂(g), X a halogen. Pure SiX₄ equilibrates with excess solid silicon at the source, then with its own deposit in the cold zone. The gas is ideal, contains only these two species, and has uniform total pressure. The standard reaction enthalpy ΔH° > 0 and entropy ΔS° are constant.

Here a is the fraction of SiX₄ converted, and p is the total pressure divided by 1 bar. With temperature t, gas constant R, th = ΔH°/R and s = ΔS°/R, the equilibrium constant is K = exp(s − th/t), and mass action gives a = √(K/(K + 4p)). The SiX₂ mole fractions leaving the source and cold zone are xa and xb, respectively. Kb is the cold zone's equilibrium constant, and r³·Kb is the source's.
-/

open Real

namespace SiliconTransportByTheEquilibriumSix

/-- A gas of 1 − a moles of SiX₄ and 2a moles of SiX₂ contains four moles of halogen atoms, whatever the converted fraction a. -/
theorem halogen_amount_independent_of_conversion (a : ℝ) (ha : 0 < a) :
    4 * (1 - a) + 2 * (2 * a) = 4 := by
  ring

/-- With reduced partial pressures 2ap/(1 + a) for SiX₂ and (1 − a)p/(1 + a) for SiX₄, the reaction quotient, the square of the first divided by the second, equals 4a²p/(1 − a²). -/
theorem reaction_quotient_in_terms_of_conversion (a p : ℝ) (ha : 0 < a) (hp : 0 < p) (hne : (1 - a) * p / (1 + a) ≠ 0)
    (hne1 : 1 - a ^ 2 ≠ 0) :
    (2 * a * p / (1 + a)) ^ 2 / ((1 - a) * p / (1 + a)) = 4 * a ^ 2 * p / (1 - a ^ 2) := by
  grind

/-- At fixed pressure, the derivative of the equilibrium converted fraction a = √(K/(K + 4p)), with K = exp(s − th/t), with respect to the temperature t is a(1 − a²)·th/(2t²). -/
theorem temperature_derivative_of_equilibrium_conversion (p t th s : ℝ) (hp : 0 < p) (ht : 0 < t) (hth : 0 < th) (hs : 0 < s) :
    deriv (fun t ↦ √(exp (s - th / t) / (exp (s - th / t) + 4 * p))) t = √(exp (s - th / t) / (exp (s - th / t) + 4 * p)) * (1 - exp (s - th / t) / (exp (s - th / t) + 4 * p)) * th / (2 * t ^ 2) := by
  have hder : HasDerivAt (fun t ↦ √(exp (s - th / t) / (exp (s - th / t) + 4 * p))) _ t :=
    ((((hasDerivAt_const _ th).fun_div (hasDerivAt_id' _) (by positivity)).const_sub s).exp.fun_div ((((hasDerivAt_const _ th).fun_div (hasDerivAt_id' _) (by positivity)).const_sub s).exp.add_const (4 * p)) (by positivity)).sqrt (by positivity)
  rw [hder.deriv]
  grind

/-- For the converted fraction a = xa/(2 − xa), the SiX₂ mole fraction 2a/(1 + a) equals xa. -/
theorem conversion_reproduces_dihalide_mole_fraction (xa : ℝ) (hxa : 0 < xa) (hne : 1 + xa / (2 - xa) ≠ 0) (hne1 : 2 - xa ≠ 0) :
    2 * (xa / (2 - xa)) / (1 + xa / (2 - xa)) = xa := by
  field_simp
  ring

/-- The silicon yield per mole of SiX₄ fed, taken as the converted fraction xa/(2 − xa) at the source minus the converted fraction xb/(2 − xb) in the cold zone, equals 2(xa − xb)/((2 − xa)(2 − xb)). -/
theorem yield_in_terms_of_dihalide_mole_fractions (xa xb : ℝ) (hxa : 0 < xa) (hxb : 0 < xb) (hne : 2 - xa ≠ 0) (hne1 : 2 - xb ≠ 0)
    (hne2 : (2 - xa) * (2 - xb) ≠ 0) :
    xa / (2 - xa) - xb / (2 - xb) = 2 * (xa - xb) / ((2 - xa) * (2 - xb)) := by
  field_simp
  ring

/-- The reduced pressure p = Kb·r(r + 1)/4 satisfies (r³·Kb + 4p)/(Kb + 4p) = r, the condition for the yield to be stationary with respect to pressure. -/
theorem pressure_satisfies_stationary_yield_condition (Kb r : ℝ) (hKb : 0 < Kb) (hr : 0 < r) :
    (r ^ 3 * Kb + 4 * (Kb * r * (r + 1) / 4)) / (Kb + 4 * (Kb * r * (r + 1) / 4)) = r := by
  field_simp
  ring

end SiliconTransportByTheEquilibriumSix
